import Mathlib

/-!
# Arrhenius versus linear-temperature extrapolation of memory retention lifetime

A memory cell's retention lifetime is extrapolated from the absolute bake temperature Tbs to temperature Ts. Its logarithm is Es/(ks·Ts) plus a constant (Arrhenius law) or linear in Ts with slope −1/T₀ (linear-T law). The laws agree at Tbs. Es is the activation energy, ks Boltzmann's constant, and T₀ = ks·Tbs²/Es. An acceleration factor is lifetime divided by bake lifetime.

A trapped electron couples to a classical, Boltzmann-distributed oscillator with potential energy es·z²/2. The dimensionless coordinate z has standard deviation ds = √(ks·Ts/es). Lifetime is inversely proportional to the mean escape rate, taken as given: ν·exp(−Es/(ks·Ts)) for escape above an energy threshold (cell A), and nus·exp(ks·Ts/(2·es)) for tunnelling at instantaneous rate nus·exp(z) (cell B). Es, es, ν and nus are temperature-independent. In the theorem on the Boltzmann density, Es instead denotes the oscillator's energy.
-/

open Real

namespace ArrheniusVersusLinearTemperatureExtrapolationOf

/-- At the bake temperature, the temperature derivative of the Arrhenius exponent Es/(ks·Ts) equals −1/T₀, the slope of the linear-T law with T₀ = ks·Tbs²/Es. -/
theorem arrhenius_slope_at_bake_eq_linear_slope (Tbs Es ks : ℝ) (hTbs : 0 < Tbs) (hEs : 0 < Es) (hks : 0 < ks) :
    deriv (fun Ts ↦ Es / (ks * Ts)) Tbs = (-1) / (ks * Tbs ^ 2 / Es) := by
  have hder : HasDerivAt (fun Ts ↦ Es / (ks * Ts)) _ Tbs :=
    (hasDerivAt_const _ Es).fun_div ((hasDerivAt_id' _).const_mul ks) (by positivity)
  rw [hder.deriv]
  field_simp
  ring

/-- The logarithm of the linear-T acceleration factor, (Tbs − Ts)/T₀, is Ts/Tbs times the logarithm of the Arrhenius acceleration factor. -/
theorem linear_log_acceleration_eq_scaled_arrhenius (Ts Tbs Es ks : ℝ) (hTs : 0 < Ts) (hTbs : 0 < Tbs) (hEs : 0 < Es) (hks : 0 < ks) :
    (Tbs - Ts) / (ks * Tbs ^ 2 / Es) = Ts / Tbs * (Es / ks) * (1 / Ts - 1 / Tbs) := by
  field_simp

/-- The logarithm of the Arrhenius acceleration factor exceeds its tangent line at the bake temperature by exactly the discrepancy Δ = Es·(Tbs − Ts)²/(ks·Ts·Tbs²). -/
theorem arrhenius_minus_tangent_eq_discrepancy (Ts Tbs Es ks : ℝ) (hTs : 0 < Ts) (hTbs : 0 < Tbs) (hEs : 0 < Es) (hks : 0 < ks) :
    Es / ks * (1 / Ts - 1 / Tbs) - (Ts - Tbs) * deriv (fun Ts ↦ Es / (ks * Ts)) Tbs = Es * (Tbs - Ts) ^ 2 / (ks * Ts * Tbs ^ 2) := by
  have hder : HasDerivAt (fun Ts ↦ Es / (ks * Ts)) _ Tbs :=
    (hasDerivAt_const _ Es).fun_div ((hasDerivAt_id' _).const_mul ks) (by positivity)
  rw [hder.deriv]
  field_simp
  ring

/-- The derivative of the discrepancy Δ with respect to the temperature Ts is (Es/ks)·(1/Tbs² − 1/Ts²). -/
theorem discrepancy_temperature_derivative (Ts Tbs Es ks : ℝ) (hTs : 0 < Ts) (hTbs : 0 < Tbs) (hEs : 0 < Es) (hks : 0 < ks) :
    deriv (fun Ts ↦ Es * (Tbs - Ts) ^ 2 / (ks * Ts * Tbs ^ 2)) Ts = Es / ks * (1 / Tbs ^ 2 - 1 / Ts ^ 2) := by
  have hder : HasDerivAt (fun Ts ↦ Es * (Tbs - Ts) ^ 2 / (ks * Ts * Tbs ^ 2)) _ Ts :=
    ((((hasDerivAt_id' _).const_sub Tbs).fun_pow 2).const_mul Es).fun_div (((hasDerivAt_id' _).const_mul ks).mul_const (Tbs ^ 2)) (by positivity)
  rw [hder.deriv]
  field_simp
  ring

/-- The exponent of the tunnelling factor exp(z) times the Gaussian weight exp(−z²/(2·ds²)) equals ds²/2 plus the exponent of a Gaussian of the same width centred at z = ds². -/
theorem tunnelling_weighted_gaussian_complete_square (ds z : ℝ) (hds : 0 < ds) :
    z - z ^ 2 / (2 * ds ^ 2) = ds ^ 2 / 2 - (z - ds ^ 2) ^ 2 / (2 * ds ^ 2) := by
  field_simp
  ring

/-- With the bake-matching values es = (ks·Tbs)²/(2·Es) and ln(nus/ν) = −2·Es/(ks·Tbs) inserted, the logarithm of cell B's mean escape rate over cell A's, written as a sum of exponents, equals the discrepancy Δ. -/
theorem matched_cells_log_rate_ratio_eq_discrepancy (Ts Tbs Es ks : ℝ) (hTs : 0 < Ts) (hTbs : 0 < Tbs) (hEs : 0 < Es) (hks : 0 < ks) :
    (-2) * Es / (ks * Tbs) + ks * Ts / (2 * (ks * Tbs) ^ 2 / (2 * Es)) + Es / (ks * Ts) = Es * (Tbs - Ts) ^ 2 / (ks * Ts * Tbs ^ 2) := by
  field_simp
  ring

/-- At a fixed positive oscillator energy Es, the logarithm of the Boltzmann density es/(2π·ks·Ts)·exp(−Es/(ks·Ts)) has the temperature derivative (Es − ks·Ts)/(ks·Ts²). -/
theorem log_boltzmann_density_temperature_derivative (Ts Es ks es : ℝ) (hTs : 0 < Ts) (hEs : 0 < Es) (hks : 0 < ks) (hes : 0 < es) :
    deriv (fun Ts ↦ log (es / (2 * π * ks * Ts)) - Es / (ks * Ts)) Ts = (Es - ks * Ts) / (ks * Ts ^ 2) := by
  have hder : HasDerivAt (fun Ts ↦ log (es / (2 * π * ks * Ts)) - Es / (ks * Ts)) _ Ts :=
    (((hasDerivAt_const _ es).fun_div ((hasDerivAt_id' _).const_mul (2 * π * ks)) (by positivity)).log (by positivity)).fun_sub ((hasDerivAt_const _ Es).fun_div ((hasDerivAt_id' _).const_mul ks) (by positivity))
  rw [hder.deriv]
  field_simp
  ring

/-- The apparent activation energy of cell B, defined as ks·Ts² times the temperature derivative of the logarithm of its mean escape rate, equals (ks·Ts)²/(2·es). -/
theorem tunnelling_cell_apparent_activation_energy (Ts ks es nus : ℝ) (hTs : 0 < Ts) (hks : 0 < ks) (hes : 0 < es) (hnus : 0 < nus) :
    ks * Ts ^ 2 * deriv (fun Ts ↦ log (nus * exp (ks * Ts / (2 * es)))) Ts = (ks * Ts) ^ 2 / (2 * es) := by
  have hder : HasDerivAt (fun Ts ↦ log (nus * exp (ks * Ts / (2 * es)))) _ Ts :=
    ((((hasDerivAt_id' _).const_mul ks).div_const (2 * es)).exp.const_mul nus).log (by positivity)
  rw [hder.deriv]
  field_simp

end ArrheniusVersusLinearTemperatureExtrapolationOf
